import Mathlib

/-!
# Composition of a SiGe deposit in equilibrium with a chloride gas

SiCl₄ and GeCl₄, fed in H₂ with HCl, equilibrate with a uniform, ideal solid solution Si(1−x)Ge(x), where x is the atomic fraction of Ge. The gas is ideal, each Si or Ge species holds one such atom, and temperature and the equilibrium pressures of HCl and H₂ are fixed.

fS and fG are the amounts of Si and Ge fed, times RT/V, with V the volume of the equilibrated gas. eS and eG are the total pressures of Si species over pure solid Si and of Ge species over pure solid Ge, under the same conditions.

For two gas species A and B of the same element (Si or Ge), cA and cB are their pressures over the pure solid, and pT is their total pressure in the gas. At pressure p, a species with pressure c over the pure solid contributes p(ln(p/c) − 1) to the thermodynamic potential per volume, apart from constants.
-/

open Real

namespace CompositionOfASigeDepositIn

/-- The Ge fraction times the total amount deposited, minus the Ge lost from the gas, equals the quadratic polynomial (eS − eG)x² + (fG + fS − eS + eG)x − fG. -/
theorem germanium_balance_eq_composition_quadratic (x fS fG eS eG : ℝ) (hx : 0 < x) (hfS : 0 < fS) (hfG : 0 < fG) (heS : 0 < eS)
    (heG : 0 < eG) :
    x * (fS + fG - (1 - x) * eS - x * eG) - (fG - x * eG) = (eS - eG) * x ^ 2 + (fG + fS - eS + eG) * x - fG := by
  ring

/-- For the equilibrium condition fG(1 − x) − fS x = (eG − eS)x(1 − x), the right side minus the left side equals the quadratic polynomial (eS − eG)x² + (fG + fS − eS + eG)x − fG. -/
theorem equilibrium_condition_eq_composition_quadratic (x fS fG eS eG : ℝ) (hx : 0 < x) (hfS : 0 < fS) (hfG : 0 < fG) (heS : 0 < eS)
    (heG : 0 < eG) :
    (eG - eS) * x * (1 - x) - fG * (1 - x) + fS * x = (eS - eG) * x ^ 2 + (fG + fS - eS + eG) * x - fG := by
  ring

/-- If two gas species share the total pressure pT in the ratio of their pressures over the pure solid, their contributions to the potential per volume add to that of a single species with pressure pT in the gas and cA + cB over the pure solid. -/
theorem potential_of_two_species_at_proportional_pressures (cA cB pT : ℝ) (hcA : 0 < cA) (hcB : 0 < cB) (hpT : 0 < pT) :
    pT * cA / (cA + cB) * (log (pT * cA / (cA + cB) / cA) - 1) + (pT - pT * cA / (cA + cB)) * (log ((pT - pT * cA / (cA + cB)) / cB) - 1) = pT * (log (pT / (cA + cB)) - 1) := by
  grind

end CompositionOfASigeDepositIn
